import Mathlib

/-!
# Evaporation of a binary solution film

A well-mixed film of components A and B evaporates freely, so no emitted atom returns. The mole fraction of A in the film is x, and that of B is 1 − x. Per unit area and time the surface emits K_A·x atoms of A and K_B·(1 − x) atoms of B, and rs = K_A/K_B is the ratio of these emission coefficients. The fraction of A among the atoms leaving at a given moment is then rs·x/(1 − x + rs·x).

For a regular solution at fixed temperature and pressure, the activity coefficients are given by ln γ_A = ws·(1 − x)² and ln γ_B = ws·x², where ws > 0 is the dimensionless interaction parameter.
-/

open Real

namespace EvaporationOfABinarySolutionFilm

/-- The fraction of A among the atoms leaving the film, minus the mole fraction of A in the film, equals (rs − 1)·x·(1 − x)/(1 − x + rs·x). -/
theorem vapour_fraction_sub_film_fraction (rs x : ℝ) (hrs : 0 < rs) (hx : 0 < x) (hne : 1 - x + rs * x ≠ 0) :
    rs * x / (1 - x + rs * x) - x = (rs - 1) * x * (1 - x) / (1 - x + rs * x) := by
  field_simp
  ring

/-- The logarithmic activity coefficients of the regular solution satisfy the Gibbs–Duhem relation: their derivatives with respect to x, weighted by the mole fractions of A and B, add up to zero. -/
theorem regular_solution_gibbs_duhem (ws x : ℝ) (hws : 0 < ws) (hx : 0 < x) :
    x * deriv (fun x ↦ ws * (1 - x) ^ 2) x + (1 - x) * deriv (fun x ↦ ws * x ^ 2) x = 0 := by
  have hder1 : HasDerivAt (fun x ↦ ws * (1 - x) ^ 2) _ x :=
    (((hasDerivAt_id' _).const_sub 1).fun_pow 2).const_mul ws
  have hder2 : HasDerivAt (fun x ↦ ws * x ^ 2) _ x :=
    ((hasDerivAt_id' _).fun_pow 2).const_mul ws
  rw [hder1.deriv, hder2.deriv]
  ring

end EvaporationOfABinarySolutionFilm
